import Mathlib

/-!
# Read boost of a floating PMOS storage node with changing channel charge

A floating storage node with conserved charge is the gate of a PMOS transistor. The read line at one channel end falls by d; the bit line at the other is held. The channel is empty for a stored one, filled for a zero. Premises: long channel, undoped body, constant mobility, steady drift current, no channel shortening.

cc is the full gate-to-channel capacitance, co the node's overlap capacitance to the read line, cf its fixed capacitance to held conductors. a and b are the overdrives (channel-end voltage minus node voltage minus threshold magnitude) at the bit-line and read-line ends. For the zero both start at A; pinch-off occurs at b=0. Before pinch-off, m=(a+b)/2, d=a−b, and the channel-averaged overdrive is f=2(a²+ab+b²)/(3(a+b)). The coupling factor is node shift per read-line shift. The boost is the zero's downward shift minus the one's.
-/

open Real

namespace ReadBoostOfAFloatingPmos

/-- With end overdrives a = m + d/2 and b = m − d/2, the channel-averaged overdrive f equals m + d²/(12m). -/
theorem mean_overdrive_eq_midpoint_plus_quadratic_term (m d : ℝ) (hm : 0 < m) (hd : 0 < d) :
    2 * ((m + d / 2) ^ 2 + (m + d / 2) * (m - d / 2) + (m - d / 2) ^ 2) / (3 * (2 * m)) = m + d ^ 2 / (12 * m) := by
  field_simp
  ring

/-- The initial coupling factor of the zero, (co + cc/2)/(co + cf + cc), minus that of the one, k₁ = co/(co + cf), equals cc/(co + cf + cc) times (1/2 − k₁). -/
theorem initial_coupling_factor_difference (cc co cf : ℝ) (hcc : 0 < cc) (hco : 0 < co) (hcf : 0 < cf) :
    (co + cc / 2) / (co + cf + cc) - co / (co + cf) = cc / (co + cf + cc) * (1 / 2 - co / (co + cf)) := by
  field_simp
  ring

/-- The zero's downward shift beyond pinch-off, (co·d + cc·A/3)/(co + cf + 2cc/3), minus the one's shift k₁d, with k₁ = co/(co + cf), equals (cc/3)(A − 2k₁d)/(co + cf + 2cc/3). -/
theorem boost_beyond_pinch_off (d A cc co cf : ℝ) (hd : 0 < d) (hA : 0 < A) (hcc : 0 < cc) (hco : 0 < co) (hcf : 0 < cf) :
    (co * d + cc * A / 3) / (co + cf + 2 * cc / 3) - co * d / (co + cf) = cc / 3 * (A - 2 * co * d / (co + cf)) / (co + cf + 2 * cc / 3) := by
  field_simp
  ring

/-- For positive end overdrives, the derivative of the channel-averaged overdrive f with respect to the read-line overdrive b, at fixed a, is 2(2ab + b²)/(3(a + b)²). -/
theorem mean_overdrive_deriv_read_line_overdrive (a b : ℝ) (ha : 0 < a) (hb : 0 < b) :
    deriv (fun b ↦ 2 * (a ^ 2 + a * b + b ^ 2) / (3 * (a + b))) b = 2 * (2 * a * b + b ^ 2) / (3 * (a + b) ^ 2) := by
  have hder : HasDerivAt (fun b ↦ 2 * (a ^ 2 + a * b + b ^ 2) / (3 * (a + b))) _ b :=
    (((((hasDerivAt_id' _).const_mul a).const_add (a ^ 2)).fun_add ((hasDerivAt_id' _).fun_pow 2)).const_mul 2).fun_div (((hasDerivAt_id' _).const_add a).const_mul 3) (by positivity)
  rw [hder.deriv]
  field_simp
  ring

/-- At a fixed step d, the derivative of the expression for the boost beyond pinch-off with respect to the zero's initial overdrive A is cc/(3(co + cf) + 2cc). -/
theorem pinch_off_boost_deriv_initial_overdrive (d A cc co cf : ℝ) (hd : 0 < d) (hA : 0 < A) (hcc : 0 < cc) (hco : 0 < co) (hcf : 0 < cf) :
    deriv (fun A ↦ cc / 3 * (A - 2 * co * d / (co + cf)) / (co + cf + 2 * cc / 3)) A = cc / (3 * (co + cf) + 2 * cc) := by
  have hder : HasDerivAt (fun A ↦ cc / 3 * (A - 2 * co * d / (co + cf)) / (co + cf + 2 * cc / 3)) _ A :=
    (((hasDerivAt_id' _).sub_const (2 * co * d / (co + cf))).const_mul (cc / 3)).div_const (co + cf + 2 * cc / 3)
  rw [hder.deriv]
  field_simp

end ReadBoostOfAFloatingPmos
